import Mathlib

/-!
# Polishing a crystal by oxidation and abrasion: surface descent and oxide film growth

A crystal such as GaN is polished by oxidising its surface and abrading only the oxide. Layers are flat, densities constant, and all host cation stays in the oxide until abraded. The ratio of crystal to oxide molar volume, per mole of cation, is a. Ht is the crystal's initial thickness, hi and hh are the initial and current film thicknesses, and xs is the total oxide thickness abraded. Heights are measured from the back face. By cation conservation, the crystal thickness consumed is zs = a(xs + hh − hi).

Oxidation adds film thickness at the assumed rate g(hh) = gs/(1 + hh/Ls), where gs is the bare-surface rate and Ls the thickness that halves it. Abrasion removes oxide at the constant rate rs. Hence d(hh)/d(zs) = (1 − rs/g(hh))/a. Write hₛ = Ls(gs/rs − 1), the steady film thickness when gs > rs, and λ = a·Ls·gs/rs.
-/

open Real

namespace PolishingACrystalByOxidationAnd

/-- The initial height Ht + hi of the outer surface minus its height after a crystal thickness a(xs + hh − hi) has been consumed and the film has thickness hh equals a·xs − (1 − a)(hh − hi). -/
theorem outer_surface_descent (a Ht xs hh hi : ℝ) (ha : 0 < a) (hHt : 0 < Ht) (hxs : 0 < xs) (hhh : 0 < hh)
    (hhi : 0 < hi) :
    Ht + hi - (Ht - a * (xs + hh - hi) + hh) = a * xs - (1 - a) * (hh - hi) := by
  ring

/-- The expression (1 − rs/g(hh))/a for the film thickness gained per thickness of crystal consumed equals (hₛ − hh)/λ. -/
theorem film_growth_slope_in_relaxation_form (a hh Ls gs rs : ℝ) (ha : 0 < a) (hhh : 0 < hh) (hLs : 0 < Ls) (hgs : 0 < gs)
    (hrs : 0 < rs) :
    (1 - rs * (1 + hh / Ls) / gs) / a = (Ls * (gs / rs - 1) - hh) / (a * Ls * gs / rs) := by
  field_simp
  ring

/-- The film thickness h(zs) = hₛ(1 − exp(−zs/λ)) has derivative (1 − rs/g(h(zs)))/a with respect to the consumed crystal thickness zs. -/
theorem exponential_film_profile_solves_growth_equation (a zs Ls gs rs : ℝ) (ha : 0 < a) (hzs : 0 < zs) (hLs : 0 < Ls) (hgs : 0 < gs)
    (hrs : 0 < rs) :
    deriv (fun zs ↦ Ls * (gs / rs - 1) * (1 - exp ((-zs) * rs / (a * gs * Ls)))) zs = (1 - rs * (1 + (gs / rs - 1) * (1 - exp ((-zs) * rs / (a * gs * Ls)))) / gs) / a := by
  have hder : HasDerivAt (fun zs ↦ Ls * (gs / rs - 1) * (1 - exp ((-zs) * rs / (a * gs * Ls)))) _ zs :=
    ((((hasDerivAt_id' _).fun_neg.mul_const rs).div_const (a * gs * Ls)).exp.const_sub 1).const_mul (Ls * (gs / rs - 1))
  rw [hder.deriv]
  field_simp
  ring

end PolishingACrystalByOxidationAnd
